import Mathlib

/-!
# Momentum width and mean energy of a spallation fragment

A fast particle knocks nucleons out of a nucleus of n nucleons, and k of them stay together as the fragment. In the rest frame of the original nucleus the nucleon momenta sum to zero. Each momentum, taken singly, is uniformly distributed in a sphere of radius q centred at zero. The k nucleons are drawn at random and keep their momenta. All nucleons have the same mass, and the fragment moves nonrelativistically, with a mean kinetic energy proportional to (n − k)/(n − 1) at fixed q and nucleon mass.

For a nucleus of five nucleons, a1 to a5 are the components of their momenta along one axis, and pairs is the sum of the squared fragment momentum components over all ten possible two-nucleon fragments.
-/

open Real

namespace MomentumWidthAndMeanEnergyOf

/-- For five nucleons with zero total momentum along one axis, the mean square momentum component of the ten possible two-nucleon fragments is the mean square component of a single nucleon times 2·(5 − 2)/(5 − 1). -/
theorem mean_square_momentum_of_two_nucleon_fragments_from_five (a1 a2 a3 a4 a5 pairs : ℝ) (ea5 : a5 = -(a1 + a2 + a3 + a4))
    (epairs : pairs = (a1 + a2) ^ 2 + (a1 + a3) ^ 2 + (a1 + a4) ^ 2 + (a1 + a5) ^ 2 + (a2 + a3) ^ 2 + (a2 + a4) ^ 2 + (a2 + a5) ^ 2 + (a3 + a4) ^ 2 + (a3 + a5) ^ 2 + (a4 + a5) ^ 2) :
    pairs / 10 = (a1 ^ 2 + a2 ^ 2 + a3 ^ 2 + a4 ^ 2 + a5 ^ 2) / 5 * 2 * (5 - 2) / (5 - 1) := by
  subst epairs ea5
  ring

/-- The k single-nucleon variances q²/5 and the k(k − 1) covariances −q²/(5(n − 1)) add up to q²k(n − k)/(5(n − 1)), the variance of one component of the fragment momentum. -/
theorem fragment_momentum_variance_from_variances_and_covariances (q k n : ℝ) (hq : 0 < q) (hk : 0 < k) (hn : 0 < n) (hne : 5 * (n - 1) ≠ 0) :
    k * q ^ 2 / 5 - k * (k - 1) * q ^ 2 / (5 * (n - 1)) = q ^ 2 * k * (n - k) / (5 * (n - 1)) := by
  grind

/-- At k = (n + 1)/2, the factor (n − k)/(n − 1) in the mean kinetic energy of the fragment equals 1/2. -/
theorem mean_energy_factor_is_half_at_half_of_n_plus_one (n : ℝ) (hn : 0 < n) (hne : n - 1 ≠ 0) :
    (n - (n + 1) / 2) / (n - 1) = 1 / 2 := by
  field_simp
  ring

end MomentumWidthAndMeanEnergyOf
